import Mathlib

/-!
# Pirani wire: heat loss and error sensitivity of the fitted conductivity and accommodation coefficient

A long Pirani wire is slightly warmer, by ds, than its gas-filled tube. Steady heat conduction is modelled by two series resistances per length: Ls/(2π·ks) in the gas and 1/(2π·x1·als·gs·pp) at the wire surface. Here qf is heat loss per length, pp pressure, ks the constant conductivity, als the accommodation coefficient, gs the surface conductance per pressure at full accommodation, and Ls = ln(tube radius/wire radius). Writing 1/qf = A/pp + B, two readings determine als = 1/(2π·x1·gs·ds·A) and ks = Ls/(2π·ds·B).

Above and in the heat-loss and radius theorems, x1 is the wire radius, x2 the tube radius, and w is A (for accommodation) or B (for conductivity). In the error-weight theorems, x1 and x2 are the two readings' pressures, and xs is the crossover pressure A/B. A weight multiplies a reading's relative heat-loss error in a fitted parameter's first-order relative error.
-/

open Real

namespace PiraniWireHeatLossAndError

/-- With the gas and wire-surface resistances in series, the heat loss per length equals 2π·ks·ds/(Ls + ks/(x1·als·gs·pp)). -/
theorem heat_loss_from_series_resistances (pp ks als gs ds Ls x1 qf : ℝ) (hpp : 0 < pp) (hks : 0 < ks) (hals : 0 < als)
    (hgs : 0 < gs) (hds : 0 < ds) (hLs : 0 < Ls) (hx1 : 0 < x1)
    (eqf : qf = ds / (Ls / (2 * π * ks) + 1 / (2 * π * x1 * als * gs * pp))) :
    qf = 2 * π * ks * ds / (Ls + ks / (x1 * als * gs * pp)) := by
  subst eqf
  field_simp

/-- The heat loss per length through the series resistances has the form q∞·pp/(pp + p*), with saturation value q∞ = 2π·ks·ds/Ls and crossover pressure p* = ks/(x1·als·gs·Ls). -/
theorem heat_loss_saturating_form (pp ks als gs ds Ls x1 qf : ℝ) (hpp : 0 < pp) (hks : 0 < ks) (hals : 0 < als)
    (hgs : 0 < gs) (hds : 0 < ds) (hLs : 0 < Ls) (hx1 : 0 < x1)
    (eqf : qf = ds / (Ls / (2 * π * ks) + 1 / (2 * π * x1 * als * gs * pp))) :
    qf = 2 * π * ks * ds / Ls * pp / (pp + ks / (x1 * als * gs * Ls)) := by
  subst eqf
  field_simp

/-- For readings at distinct pressures x1 and x2, the weight x2·(x1 + xs)/(xs·(x2 − x1)) of the first reading's error in the fitted accommodation coefficient equals 1 + x1·(x2 + xs)/(xs·(x2 − x1)). -/
theorem accommodation_error_weight_eq_one_add (xs x1 x2 : ℝ) (hxs : 0 < xs) (hx1 : 0 < x1) (hx2 : 0 < x2) (hne : xs * (x2 - x1) ≠ 0) :
    x2 * (x1 + xs) / (xs * (x2 - x1)) = 1 + x1 * (x2 + xs) / (xs * (x2 - x1)) := by
  grind

/-- For readings at distinct pressures x1 and x2, the weight (x2 + xs)/(x2 − x1) of the second reading's error in the fitted conductivity equals 1 + (x1 + xs)/(x2 − x1). -/
theorem conductivity_error_weight_eq_one_add (xs x1 x2 : ℝ) (hxs : 0 < xs) (hx1 : 0 < x1) (hx2 : 0 < x2) (hne : x2 - x1 ≠ 0) :
    (x2 + xs) / (x2 - x1) = 1 + (x1 + xs) / (x2 - x1) := by
  field_simp
  ring

/-- With the fit coefficient w = A held fixed, the derivative of the logarithm of the fitted accommodation coefficient with respect to the assumed wire radius x1, multiplied by x1, is −1. -/
theorem accommodation_sensitivity_to_wire_radius (gs ds w x1 : ℝ) (hgs : 0 < gs) (hds : 0 < ds) (hw : 0 < w) (hx1 : 0 < x1) :
    x1 * deriv (fun x1 ↦ log (1 / (2 * π * x1 * gs * ds * w))) x1 = -1 := by
  have hder : HasDerivAt (fun x1 ↦ log (1 / (2 * π * x1 * gs * ds * w))) _ x1 :=
    ((hasDerivAt_const _ 1).fun_div (((((hasDerivAt_id' _).const_mul (2 * π)).mul_const gs).mul_const ds).mul_const w) (by positivity)).log (by positivity)
  rw [hder.deriv]
  field_simp
  ring

/-- With the fit coefficient w = B and the tube radius x2 held fixed, the derivative of the fitted conductivity with respect to the assumed wire radius x1, multiplied by x1 and divided by that conductivity, is −1/ln(x2/x1). -/
theorem conductivity_sensitivity_to_wire_radius (ds w x1 x2 : ℝ) (hds : 0 < ds) (hw : 0 < w) (hx1 : 0 < x1) (hx2 : 0 < x2)
    (hne : log (x2 / x1) / (2 * π * ds * w) ≠ 0) (hne1 : log (x2 / x1) ≠ 0) :
    x1 * deriv (fun x1 ↦ log (x2 / x1) / (2 * π * ds * w)) x1 / (log (x2 / x1) / (2 * π * ds * w)) = (-1) / log (x2 / x1) := by
  have hder : HasDerivAt (fun x1 ↦ log (x2 / x1) / (2 * π * ds * w)) _ x1 :=
    (((hasDerivAt_const _ x2).fun_div (hasDerivAt_id' _) (by positivity)).log (by positivity)).div_const (2 * π * ds * w)
  rw [hder.deriv]
  field_simp
  ring

end PiraniWireHeatLossAndError
